import Mathlib

/-!
# Orbital rotations: free angles of a closed-shell determinant and the on-site repulsion of a dissociated bond

Two situations involving rotations of real orthonormal orbitals are considered. First, a closed-shell determinant has Nocc doubly occupied orbitals among nn spatial orbitals (both counts are treated as real numbers). Each orbital pair has one rotation angle; rotations among occupied orbitals or among empty orbitals are redundant.

Second, a bond of N₂ is modelled by two atomic orbitals with hopping matrix element −t and on-site repulsion U, in its lowest two-electron singlet. Let ν be the occupation of the antibonding orbital and kk the second derivative of the energy with respect to the bonding–antibonding rotation angle (in radians), at frozen configuration coefficients. The model's relation U = s·kk/(2(1 + s)²), with s = √(ν(2 − ν)), is taken as given. Dissociation corresponds to ν → 1.
-/

open Real

namespace OrbitalRotationsFreeAnglesOfA

/-- The number of all orbital pairs, minus the occupied–occupied and the empty–empty pairs, equals Nocc·(nn − Nocc), the number of free rotation angles of a closed-shell determinant. -/
theorem closed_shell_free_angle_count (nn Nocc : ℝ) (hnn : 0 < nn) (hNocc : 0 < Nocc) :
    nn * (nn - 1) / 2 - Nocc * (Nocc - 1) / 2 - (nn - Nocc) * (nn - Nocc - 1) / 2 = Nocc * (nn - Nocc) := by
  ring

/-- At the dissociation value ν = 1 of the occupation, the expression s·kk/(2(1 + s)²) for the on-site repulsion U equals kk/8, one eighth of the frozen curvature. -/
theorem repulsion_formula_at_unit_occupation_eq_curvature_div_eight (kk : ℝ) (hkk : 0 < kk) (hne : 2 * (1 + √(1 * (2 - 1))) ^ 2 ≠ 0) :
    √(1 * (2 - 1)) * kk / (2 * (1 + √(1 * (2 - 1))) ^ 2) = kk / 8 := by
  ring

end OrbitalRotationsFreeAnglesOfA
